import Mathlib

/-!
# Linear response of a biased capacitor's voltage to displacement and charge

A biased parallel-plate capacitor has a rigid movable plate of area A and no stray capacitance. In the theorems, Qs is the bias charge, ds is the equilibrium gap, and ea is the product ε₀A of the vacuum permittivity and the plate area; all three are positive. The variable xs is the displacement of the plate, counted positive when the gap widens, and qs is the charge added to the bias charge. The voltage across the capacitor is taken to be (Qs + qs)(ds + xs)/ea. The bias field is E = Qs/ea and the capacitance at the equilibrium gap is C = ea/ds. The two theorems differentiate the voltage with respect to xs and to qs, each with the other variable set to zero. These derivatives are the coefficients of the linear voltage variation E·xs + qs/C.
-/

open Real

namespace LinearResponseOfABiasedCapacitor

/-- With the charge held at the bias value Qs, the derivative of the voltage with respect to the displacement xs equals the bias field Qs/ea. -/
theorem voltage_deriv_displacement_eq_bias_field (Qs ds ea xs : ℝ) (hQs : 0 < Qs) (hds : 0 < ds) (hea : 0 < ea) :
    deriv (fun xs ↦ (Qs + 0) * (ds + xs) / ea) xs = Qs / ea := by
  have hder : HasDerivAt (fun xs ↦ (Qs + 0) * (ds + xs) / ea) _ xs :=
    (((hasDerivAt_id' _).const_add ds).const_mul (Qs + 0)).div_const ea
  rw [hder.deriv]
  ring

/-- With the gap held at its equilibrium value ds, the derivative of the voltage with respect to the added charge qs equals the inverse capacitance ds/ea. -/
theorem voltage_deriv_charge_eq_inverse_capacitance (Qs ds ea qs : ℝ) (hQs : 0 < Qs) (hds : 0 < ds) (hea : 0 < ea) :
    deriv (fun qs ↦ (Qs + qs) * (ds + 0) / ea) qs = ds / ea := by
  have hder : HasDerivAt (fun qs ↦ (Qs + qs) * (ds + 0) / ea) _ qs :=
    (((hasDerivAt_id' _).const_add Qs).mul_const (ds + 0)).div_const ea
  rw [hder.deriv]
  ring

end LinearResponseOfABiasedCapacitor
